import Mathlib

/-!
# Lattice coupling of an electron shared by two cations at an oxygen vacancy

At a positive oxygen vacancy in SiO₂, one electron is shared between two cations: silicon on site 1, silicon or germanium on site 2. A classical lattice coordinate q, at rest, has the stiffness k wherever the electron sits.

The site energies are dl + g1·q on site 1 and −dl − g2·q on site 2. Gs = (g1 + g2)/2 is half the slope in q of their difference (site 1 minus site 2), and Fs = (g1 − g2)/2 is the slope of their mean. The shifted coordinate is qs = q + Fs/k, and Ds is half the difference of the site energies at qs = 0.

In the last theorem the site energies have opposite slopes, G and −G, in q, and p is the occupation of site 2 minus that of site 1. The quantities k, q, g1, g2, dl, G and p are taken as positive.
-/

open Real

namespace LatticeCouplingOfAnElectronShared

/-- The energy of an electron confined to site 1, including the elastic energy, equals Ds + Gs·qs + k·qs²/2 minus the constant Fs²/(2k). -/
theorem site_one_energy_in_shifted_coordinate (k q g1 g2 dl Ds Fs Gs qs : ℝ) (hk : 0 < k) (hq : 0 < q) (hg1 : 0 < g1) (hg2 : 0 < g2)
    (hdl : 0 < dl) (eDs : Ds = dl - (g1 ^ 2 - g2 ^ 2) / (4 * k)) (eFs : Fs = (g1 - g2) / 2)
    (eGs : Gs = (g1 + g2) / 2) (eqs : qs = q + Fs / k) :
    dl + g1 * q + k * q ^ 2 / 2 = Ds + Gs * qs + k * qs ^ 2 / 2 - Fs ^ 2 / (2 * k) := by
  subst eqs eGs eFs eDs
  field_simp
  ring

/-- The energy of an electron confined to site 2, including the elastic energy, equals −Ds − Gs·qs + k·qs²/2 minus the constant Fs²/(2k). -/
theorem site_two_energy_in_shifted_coordinate (k q g1 g2 dl Ds Fs Gs qs : ℝ) (hk : 0 < k) (hq : 0 < q) (hg1 : 0 < g1) (hg2 : 0 < g2)
    (hdl : 0 < dl) (eDs : Ds = dl - (g1 ^ 2 - g2 ^ 2) / (4 * k)) (eFs : Fs = (g1 - g2) / 2)
    (eGs : Gs = (g1 + g2) / 2) (eqs : qs = q + Fs / k) :
    (-dl) - g2 * q + k * q ^ 2 / 2 = (-Ds) - Gs * qs + k * qs ^ 2 / 2 - Fs ^ 2 / (2 * k) := by
  subst eqs eGs eFs eDs
  field_simp
  ring

/-- The elastic energy plus the coupling energy −G·q·p equals a quadratic term in q centred at G·p/k, minus G²·p²/(2k). -/
theorem elastic_plus_coupling_energy_eq_completed_square (G k q p : ℝ) (hG : 0 < G) (hk : 0 < k) (hq : 0 < q) (hp : 0 < p) :
    k * q ^ 2 / 2 - G * q * p = k * (q - G * p / k) ^ 2 / 2 - G ^ 2 * p ^ 2 / (2 * k) := by
  field_simp
  ring

end LatticeCouplingOfAnElectronShared
